import Mathlib

/-!
# Groove depth in a polycrystalline silicide film: cap volume and half-angle identities

A silicide film on silicon is modelled as identical cylindrical grains of fixed radius Rs, with conserved volumes and isotropic energies per area: γ_gb for the grain boundary and γ for a given face (top or bottom), with γ_gb < 2γ. At equilibrium each face is a spherical cap, inclined to the film plane at the rim by θ, where sin θ = γ_gb/(2γ). The symbol t is tan(θ/2), so the cap height is Rs·t, s = sin θ = 2t/(1 + t²) and c = cos θ = (1 − t²)/(1 + t²). The groove depth, measured from the original flat face, is the cap volume divided by πRs². Energy minimisation gives the same depth as Rs(2 − 3c + c³)/(3s³). The grooves meet when the film thickness equals the sum of the two depths. The theorems are algebraic steps in these calculations.
-/

open Real

namespace GrooveDepthInAPolycrystallineSilicide

/-- For positive Rs and t, the spherical cap volume πH(3Rs² + H²)/6 with base radius Rs and height H = Rs·t equals πRs³·t(3 + t²)/6. -/
theorem cap_volume_in_half_angle_tangent (t Rs : ℝ) (ht : 0 < t) (hRs : 0 < Rs) :
    π * (Rs * t) * (3 * Rs ^ 2 + (Rs * t) ^ 2) / 6 = π * Rs ^ 3 * t * (3 + t ^ 2) / 6 := by
  ring

/-- For t > 0 and c = (1 − t²)/(1 + t²), the numerator 2 − 3c + c³ of the groove depth expression equals 4t⁴(3 + t²)/(1 + t²)³. -/
theorem groove_depth_numerator_in_half_angle_tangent (t : ℝ) (ht : 0 < t) :
    2 - 3 * (1 - t ^ 2) / (1 + t ^ 2) + ((1 - t ^ 2) / (1 + t ^ 2)) ^ 3 = 4 * t ^ 4 * (3 + t ^ 2) / (1 + t ^ 2) ^ 3 := by
  field_simp
  ring

/-- For t > 0, with c = (1 − t²)/(1 + t²) and s = 2t/(1 + t²), the expression (2 − 3c + c³)/(3s³) for the groove depth divided by the grain radius equals t(3 + t²)/6. -/
theorem relative_groove_depth_in_half_angle_tangent (t : ℝ) (ht : 0 < t) :
    (2 - 3 * (1 - t ^ 2) / (1 + t ^ 2) + ((1 - t ^ 2) / (1 + t ^ 2)) ^ 3) / (3 * (2 * t / (1 + t ^ 2)) ^ 3) = t * (3 + t ^ 2) / 6 := by
  field_simp
  ring

end GrooveDepthInAPolycrystallineSilicide
